import Mathlib

/-!
# Gap-state kinetics and response kernels in thermal admittance spectroscopy

Gap states in an amorphous silicon junction add to its capacitance C when they follow a signal of angular frequency ω. Each state independently holds zero or one electron and exchanges electrons only with a nondegenerate conduction band, with a common emission prefactor ν₀.

Energies are in units of kT, rates and frequencies in ν₀, times in 1/ν₀. En and Fn are the depths of the state and the Fermi level below the conduction-band edge. fo is the equilibrium occupation, rc the capture rate, rem the emission rate and tau the relaxation time. Pc is the probability that a state filled at time zero is filled at time tt. Ka is the kernel of the capacitance slope −ω dC/dω, with argument a = ω/rc. In the Kramers–Kronig integral over frequency ω′, y = ω′·tau and b = ω·tau.
-/

open Real

namespace GapStateKineticsAndResponseKernels

/-- With the Fermi occupation fo and the rates rc = exp(−Fn) and rem = exp(−En), detailed balance holds: rc·(1 − fo) = rem·fo. -/
theorem capture_balances_emission (En Fn fo rc rem : ℝ) (hEn : 0 < En) (hFn : 0 < Fn) (efo : fo = 1 / (1 + exp (Fn - En)))
    (erc : rc = exp (-Fn)) (erem : rem = exp (-En)) :
    rc * (1 - fo) = rem * fo := by
  subst erem erc efo
  simp only [Real.exp_add, Real.exp_sub, Real.exp_neg]
  field_simp
  ring

/-- The relaxation time tau = 1/(rc + rem) equals the equilibrium occupation divided by the capture rate. -/
theorem relaxation_time_eq_occupation_div_capture_rate (En Fn fo rc rem tau : ℝ) (hEn : 0 < En) (hFn : 0 < Fn)
    (efo : fo = 1 / (1 + exp (Fn - En))) (erc : rc = exp (-Fn)) (erem : rem = exp (-En))
    (etau : tau = 1 / (rc + rem)) :
    tau = fo / rc := by
  subst etau erem erc efo
  simp only [Real.exp_add, Real.exp_sub, Real.exp_neg]
  field_simp

/-- The relaxation time tau = 1/(rc + rem) equals the equilibrium probability that the state is empty, divided by the emission rate. -/
theorem relaxation_time_eq_empty_probability_div_emission_rate (En Fn fo rem rc tau : ℝ) (hEn : 0 < En) (hFn : 0 < Fn)
    (efo : fo = 1 / (1 + exp (Fn - En))) (erem : rem = exp (-En)) (erc : rc = exp (-Fn))
    (etau : tau = 1 / (rc + rem)) :
    tau = (1 - fo) / rem := by
  subst etau erc erem efo
  simp only [Real.exp_add, Real.exp_sub, Real.exp_neg]
  field_simp
  ring

/-- For a state at the Fermi level, where the capture and emission rates both equal exp(−En), the inverse relaxation time is twice the emission rate. -/
theorem relaxation_rate_at_fermi_level_eq_twice_emission_rate (En : ℝ) (hEn : 0 < En) :
    1 / (1 / (exp (-En) + exp (-En))) = 2 * exp (-En) := by
  field_simp
  ring

/-- At fixed Fermi level, the derivative of the equilibrium occupation with respect to the depth En is fo·(1 − fo). -/
theorem derivative_of_occupation_with_depth (En Fn fo : ℝ) (hEn : 0 < En) (hFn : 0 < Fn) (efo : fo = 1 / (1 + exp (Fn - En))) :
    deriv (fun En ↦ 1 / (1 + exp (Fn - En))) En = fo * (1 - fo) := by
  subst efo
  have hder : HasDerivAt (fun En ↦ 1 / (1 + exp (Fn - En))) _ En :=
    (hasDerivAt_const _ 1).fun_div (((hasDerivAt_id' _).const_sub Fn).exp.const_add 1) (by positivity)
  rw [hder.deriv]
  field_simp
  ring

/-- For a > 0, −a times the derivative of arctan(a)/a with respect to a equals the kernel Ka = arctan(a)/a − 1/(1 + a²). -/
theorem capacitance_slope_kernel_closed_form (a Ka : ℝ) (ha : 0 < a) (eKa : Ka = arctan a / a - 1 / (1 + a ^ 2)) :
    (-a) * deriv (fun a ↦ arctan a / a) a = Ka := by
  subst eKa
  have hder : HasDerivAt (fun a ↦ arctan a / a) _ a :=
    (hasDerivAt_id' _).arctan.fun_div (hasDerivAt_id' _) (by positivity)
  rw [hder.deriv]
  field_simp
  ring

/-- Given the conditional probability Pc = fo + (1 − fo)·exp(−tt/tau), the correlation fo·Pc − fo² of the occupation fluctuation at a time lag tt > 0 equals fo·(1 − fo)·exp(−tt/tau). -/
theorem occupation_correlation_decays_exponentially (En Fn tt fo rc rem tau Pc : ℝ) (hEn : 0 < En) (hFn : 0 < Fn) (htt : 0 < tt)
    (efo : fo = 1 / (1 + exp (Fn - En))) (erc : rc = exp (-Fn)) (erem : rem = exp (-En))
    (etau : tau = 1 / (rc + rem)) (ePc : Pc = fo + (1 - fo) * exp ((-tt) / tau)) :
    fo * Pc - fo ^ 2 = fo * (1 - fo) * exp ((-tt) / tau) := by
  subst ePc etau erem erc efo
  ring

/-- For positive y and b with y ≠ b, the Kramers–Kronig integrand for one relaxation time, y²/((1 + y²)(y² − b²)), equals the sum of 1/(1 + y²) and b²/(y² − b²), divided by 1 + b². -/
theorem kramers_kronig_integrand_partial_fractions (b y : ℝ) (hb : 0 < b) (hy : 0 < y) (hne : (1 + y ^ 2) * (y ^ 2 - b ^ 2) ≠ 0)
    (hne1 : y ^ 2 - b ^ 2 ≠ 0) :
    y ^ 2 / ((1 + y ^ 2) * (y ^ 2 - b ^ 2)) = (1 / (1 + y ^ 2) + b ^ 2 / (y ^ 2 - b ^ 2)) / (1 + b ^ 2) := by
  field_simp
  ring

end GapStateKineticsAndResponseKernels
